import Mathlib

/-!
# Mott–Schottky resistance and capacitance of a grain boundary

A positively charged grain-boundary core of zero thickness lies between two depletion layers. In them only immobile acceptors, of charge −q and number density n, count as space charge. The permittivity ep is uniform, and each layer has width L without voltage. A voltage widens one layer by d and narrows the other by d, at fixed core charge.

The current is carried by a mobile species of charge z > 0 with Boltzmann statistics and uniform mobility. With b = 1/kT, the core lies above the bulk by the potential p + g/b, where p is its value extrapolated to T = 0 and g its derivative with respect to kT. The reduced barrier is u = z(p + g/b)b, and w = √u. The ratio of layer to bulk resistivity is (1/w)∫₀^w exp(y²) dy, which approaches exp(u)/(2u) for large u.
-/

open Real

namespace MottSchottkyResistanceAndCapacitanceOf

/-- The leading large-w term of the integral ∫₀^w exp(y²) dy is exp(w²)/(2w). Its derivative with respect to w is exp(w²)(1 − 1/(2w²)). -/
theorem deriv_leading_term_of_barrier_integral (w : ℝ) (hw : 0 < w) :
    deriv (fun w ↦ exp (w ^ 2) / (2 * w)) w = exp (w ^ 2) * (1 - 1 / (2 * w ^ 2)) := by
  have hder : HasDerivAt (fun w ↦ exp (w ^ 2) / (2 * w)) _ w :=
    ((hasDerivAt_id' _).fun_pow 2).exp.fun_div ((hasDerivAt_id' _).const_mul 2) (by positivity)
  rw [hder.deriv]
  field_simp
  ring

/-- The next large-w term of the same integral is exp(w²)/(4w³). Its derivative with respect to w is exp(w²)(1/(2w²) − 3/(4w⁴)). -/
theorem deriv_next_term_of_barrier_integral (w : ℝ) (hw : 0 < w) :
    deriv (fun w ↦ exp (w ^ 2) / (4 * w ^ 3)) w = exp (w ^ 2) * (1 / (2 * w ^ 2) - 3 / (4 * w ^ 4)) := by
  have hder : HasDerivAt (fun w ↦ exp (w ^ 2) / (4 * w ^ 3)) _ w :=
    ((hasDerivAt_id' _).fun_pow 2).exp.fun_div (((hasDerivAt_id' _).fun_pow 3).const_mul 4) (by positivity)
  rw [hder.deriv]
  field_simp
  ring

/-- For a barrier potential linear in temperature, the logarithm of the large-barrier resistivity ratio exp(u)/(2u) is differentiated with respect to 1/kT. The result is the carrier charge times the barrier potential less T times its temperature derivative, multiplied by 1 − 1/u. -/
theorem excess_activation_energy_of_large_barrier_form (b p g z : ℝ) (hb : 0 < b) (hp : 0 < p) (hg : 0 < g) (hz : 0 < z) :
    deriv (fun b ↦ log (exp (z * (p + g / b) * b) / (2 * z * (p + g / b) * b))) b = z * (p + g / b - g / b) * (1 - 1 / (z * (p + g / b) * b)) := by
  have hder : HasDerivAt (fun b ↦ log (exp (z * (p + g / b) * b) / (2 * z * (p + g / b) * b))) _ b :=
    ((((((hasDerivAt_const _ g).fun_div (hasDerivAt_id' _) (by positivity)).const_add p).const_mul z).fun_mul (hasDerivAt_id' _)).exp.fun_div (((((hasDerivAt_const _ g).fun_div (hasDerivAt_id' _) (by positivity)).const_add p).const_mul (2 * z)).fun_mul (hasDerivAt_id' _)) (by positivity)).log (by positivity)
  rw [hder.deriv]
  field_simp
  ring

/-- The stored charge per area q·n·d, divided by the voltage that belongs to the layer widths L + d and L − d, equals the permittivity divided by the total width 2L. -/
theorem capacitance_from_shifted_layer_edges (q n ep L d : ℝ) (hq : 0 < q) (hn : 0 < n) (hep : 0 < ep) (hL : 0 < L) (hd : 0 < d)
    (hne : q * n / (2 * ep) * ((L + d) ^ 2 - (L - d) ^ 2) ≠ 0) :
    q * n * d / (q * n / (2 * ep) * ((L + d) ^ 2 - (L - d) ^ 2)) = ep / (2 * L) := by
  grind

end MottSchottkyResistanceAndCapacitanceOf
